import Mathlib

/-!
# Curvature of a misfitting bilayer

A film is bonded to a substrate, and their misfit bends the bilayer. Both layers are linearly elastic under equibiaxial stress, deflections are small, the curvature is uniform and spherical, and no external force or moment acts.

Mf and Ms are the biaxial moduli of film and substrate, tf and ts their thicknesses, and H = tf + ts. The misfit em, taken positive, is the film's stress-free in-plane strain minus the substrate's. The curvature kc is positive when the film is on the convex side. Abbreviations are a = Mf·tf, b = Ms·ts and D = a·tf − b·ts.

In terms of the modulus ratio x = Mf/Ms and the thickness ratio y = tf/ts, GG is the ratio of 3·em/(2·H) to kc.
-/

open Real

namespace CurvatureOfAMisfittingBilayer

/-- The difference between the upper bound 3·em/(2·H) and the curvature kc = 6·a·b·H·em/(D² + 4·a·b·H²) equals 3·em·D²/(2·H·(D² + 4·a·b·H²)). -/
theorem curvature_gap_below_bound (Mf Ms tf ts em a b D H kc : ℝ) (hMf : 0 < Mf) (hMs : 0 < Ms) (htf : 0 < tf)
    (hts : 0 < ts) (hem : 0 < em) (hne : D ^ 2 + 4 * a * b * H ^ 2 ≠ 0)
    (hne1 : 2 * H * (D ^ 2 + 4 * a * b * H ^ 2) ≠ 0) (ea : a = Mf * tf) (eb : b = Ms * ts)
    (eD : D = a * tf - b * ts) (eH : H = tf + ts)
    (ekc : kc = 6 * a * b * H * em / (D ^ 2 + 4 * a * b * H ^ 2)) :
    3 * em / (2 * H) - kc = 3 * em * D ^ 2 / (2 * H * (D ^ 2 + 4 * a * b * H ^ 2)) := by
  subst ekc eH eD eb ea
  field_simp
  ring

/-- At fixed thickness ratio y, the logarithmic derivative d ln GG / d ln x with respect to the modulus ratio x equals (x²·y⁴ − 1)/(4·x·y·(1 + y)²·GG). -/
theorem log_derivative_of_bound_ratio_in_modulus_ratio (x y GG : ℝ) (hx : 0 < x) (hy : 0 < y) (hne : 4 * x * y * (1 + y) ^ 2 * GG ≠ 0)
    (eGG : GG = 1 + (x * y ^ 2 - 1) ^ 2 / (4 * x * y * (1 + y) ^ 2)) :
    x * deriv (fun x ↦ log (1 + (x * y ^ 2 - 1) ^ 2 / (4 * x * y * (1 + y) ^ 2))) x = (x ^ 2 * y ^ 4 - 1) / (4 * x * y * (1 + y) ^ 2 * GG) := by
  subst eGG
  have hder : HasDerivAt (fun x ↦ log (1 + (x * y ^ 2 - 1) ^ 2 / (4 * x * y * (1 + y) ^ 2))) _ x :=
    ((((((hasDerivAt_id' _).mul_const (y ^ 2)).sub_const 1).fun_pow 2).fun_div ((((hasDerivAt_id' _).const_mul 4).mul_const y).mul_const ((1 + y) ^ 2)) (by positivity)).const_add 1).log (by positivity)
  rw [hder.deriv]
  field_simp
  ring

end CurvatureOfAMisfittingBilayer
